import Mathlib

/-!
# Band-edge slopes and saddle barrier lowering at a low-barrier stripe in a Schottky contact

A metal (z<0) contacts uniformly doped n-type silicon (z>0). On a long interface stripe of width L, covering |x|<L/2, the Schottky barrier is D below its surrounding value Φ₀. V is the band bending, an energy like D. The depletion width is W = √(kap·V), where kap = 2ε/(q²N_D), with permittivity ε, elementary charge q and donor density N_D.

Donors are fully ionized, the stripe leaves the space charge unchanged, and image forces and tunnelling are neglected. For L, z ≪ W the conduction-band edge is taken as Φ₀ − 2Vz/W + u, with the stripe's contribution u = −(D/π)[arctan((x+L/2)/z) − arctan((x−L/2)/z)]. On the centre line x=0, u = −(2D/π)·arctan(L/(2z)).

In strong pinch-off the barrier is a saddle of the band edge at a depth much greater than L/2 and much smaller than W, lying approximately δ = √(8DLV/(πW)) below Φ₀.
-/

open Real

namespace BandEdgeSlopesAndSaddleBarrier

/-- On the centre line, the band edge relative to Φ₀ in the uniform-field approximation is −2Vz/W − (2D/π)·arctan(L/(2z)). Its derivative with respect to the depth z > 0 is −2V/W + DL/(π(z² + L²/4)). -/
theorem centre_line_band_edge_slope (z L D V W : ℝ) (hz : 0 < z) (hL : 0 < L) (hD : 0 < D) (hV : 0 < V) (hW : 0 < W) :
    deriv (fun z ↦ (-2) * V * z / W - 2 * D / π * arctan (L / (2 * z))) z = (-2) * V / W + D * L / (π * (z ^ 2 + L ^ 2 / 4)) := by
  have hder : HasDerivAt (fun z ↦ (-2) * V * z / W - 2 * D / π * arctan (L / (2 * z))) _ z :=
    (((hasDerivAt_id' _).const_mul ((-2) * V)).div_const W).fun_sub (((hasDerivAt_const _ L).fun_div ((hasDerivAt_id' _).const_mul 2) (by positivity)).arctan.const_mul (2 * D / π))
  rw [hder.deriv]
  field_simp
  ring

/-- For x > 0 and z > 0, the derivative of the stripe's contribution u with respect to the coordinate x across the stripe is 2DLxz/(π[(x + L/2)² + z²][(x − L/2)² + z²]). -/
theorem stripe_contribution_lateral_slope (x z L D : ℝ) (hx : 0 < x) (hz : 0 < z) (hL : 0 < L) (hD : 0 < D)
    (hne : π * ((x + L / 2) ^ 2 + z ^ 2) * ((x - L / 2) ^ 2 + z ^ 2) ≠ 0) :
    deriv (fun x ↦ (-(D / π)) * (arctan ((x + L / 2) / z) - arctan ((x - L / 2) / z))) x = 2 * D * L * x * z / (π * ((x + L / 2) ^ 2 + z ^ 2) * ((x - L / 2) ^ 2 + z ^ 2)) := by
  have hder : HasDerivAt (fun x ↦ (-(D / π)) * (arctan ((x + L / 2) / z) - arctan ((x - L / 2) / z))) _ x :=
    ((((hasDerivAt_id' _).add_const (L / 2)).div_const z).arctan.fun_sub (((hasDerivAt_id' _).sub_const (L / 2)).div_const z).arctan).const_mul (-(D / π))
  rw [hder.deriv]
  field_simp
  ring

/-- With W = √(kap·V) and D, L and kap fixed, the strong pinch-off expression δ = √(8DLV/(πW)) for the barrier lowering has derivative δ/(4V) with respect to the band bending V. -/
theorem strong_pinch_off_lowering_derivative_in_band_bending (L D V kap : ℝ) (hL : 0 < L) (hD : 0 < D) (hV : 0 < V) (hkap : 0 < kap) :
    deriv (fun V ↦ √(8 * D * L * V / (π * √(kap * V)))) V = √(8 * D * L * V / (π * √(kap * V))) / (4 * V) := by
  have hder : HasDerivAt (fun V ↦ √(8 * D * L * V / (π * √(kap * V)))) _ V :=
    (((hasDerivAt_id' _).const_mul (8 * D * L)).fun_div ((((hasDerivAt_id' _).const_mul kap).sqrt (by positivity)).const_mul π) (by positivity)).sqrt (by positivity)
  rw [hder.deriv]
  grind

end BandEdgeSlopesAndSaddleBarrier
